import Mathlib

/-!
# Hyperbolic identities for the doping stability of the equilibrium potential in a semiconductor

Consider a semiconductor at thermal equilibrium with Boltzmann statistics, fully ionised dopants, neutral contacts and an otherwise insulating boundary. The scaled potential u = ψ/V_T obeys −∇·(λ²∇u) + sinh u = c, where ψ is the electrostatic potential, V_T the thermal voltage, λ the intrinsic Debye length, and c = C/(2nᵢ) the net doping C divided by twice the constant intrinsic density nᵢ. Two dopings c₁ and c₂ in the same device give potentials u₁ and u₂. The theorems are two algebraic steps in bounding u₁ − u₂.

In the first, d is a positive upper bound on c₁ − c₂, and K = 2 arsinh(d/2) is the level against which u₁ − u₂ is compared. In the second, d = C₀/(2nᵢ), where C₀ is a positive lower bound on both net dopings, and arsinh d is the scaled potential for uniform doping C₀.
-/

open Real

namespace HyperbolicIdentitiesForTheDopingStability

/-- For a positive bound d on the scaled doping difference, the level K = 2 arsinh(d/2) satisfies 2 sinh(K/2) = d. -/
theorem comparison_level_solves_sinh_equation (d : ℝ) (hd : 0 < d) :
    2 * sinh (2 * arsinh (d / 2) / 2) = d := by
  simp
  ring

/-- For a positive uniform scaled doping d, the hyperbolic cosine of the scaled potential arsinh d equals √(1 + d²). -/
theorem cosh_of_uniform_doping_potential_eq_sqrt (d : ℝ) (hd : 0 < d) :
    cosh (arsinh d) = √(1 + d ^ 2) := by
  norm_num

end HyperbolicIdentitiesForTheDopingStability
